import Mathlib

/-!
# Isotope shifts of an impurity vibration in two-atom and bridge models

An impurity atom vibrates harmonically against host atoms, and the force constants do not depend on the isotope. m1 and m2 are the masses of two impurity isotopes, Mh that of one host atom.

In the two-body model, a spring of constant kd joins the impurity to a body of mass ch·Mh, with ch the same for both isotopes. The squared angular frequency of isotope 1 divided by that of isotope 2 is rr, or q as a variable; fq is ch expressed through q.

In the bent symmetric bridge, the impurity (mass mi) is bonded to two equal host atoms. kb is the bond-stretching constant, al half the bridge angle, and w3 the squared angular frequency of the antisymmetric stretch. SX is the slope of this square against inverse impurity mass at host mass Mh. SH is its slope against inverse host mass at impurity mass mi, with both ends exchanged from M1 to M2.
-/

open Real

namespace IsotopeShiftsOfAnImpurityVibration

/-- In the two-body model, the squared angular frequency of isotope 1 minus that of isotope 2, multiplied by m1·m2/(m2 − m1), equals the spring constant kd. -/
theorem spring_constant_from_two_impurity_isotopes (Mh ch kd m1 m2 : ℝ) (hMh : 0 < Mh) (hch : 0 < ch) (hkd : 0 < kd) (hm1 : 0 < m1)
    (hm2 : 0 < m2) (hne : m2 - m1 ≠ 0) :
    m1 * m2 * (kd * (1 / m1 + 1 / (ch * Mh)) - kd * (1 / m2 + 1 / (ch * Mh))) / (m2 - m1) = kd := by
  field_simp
  ring

/-- In the two-body model, the mass ratio m2/m1 minus the ratio rr of the squared angular frequencies equals (m2/m1 − 1)/(ch·Mh) divided by 1/m2 + 1/(ch·Mh). -/
theorem mass_ratio_sub_squared_frequency_ratio (Mh ch m1 m2 rr : ℝ) (hMh : 0 < Mh) (hch : 0 < ch) (hm1 : 0 < m1) (hm2 : 0 < m2)
    (err : rr = (1 / m1 + 1 / (ch * Mh)) / (1 / m2 + 1 / (ch * Mh))) :
    m2 / m1 - rr = (m2 / m1 - 1) / (ch * Mh) / (1 / m2 + 1 / (ch * Mh)) := by
  subst err
  field_simp
  ring

/-- The derivative of the host mass factor fq with respect to the ratio q of squared angular frequencies, at fixed masses and divided by fq itself, is (m2 − m1)/((q − 1)(m2 − q·m1)). -/
theorem logarithmic_derivative_of_host_mass_factor (Mh m1 m2 q fq : ℝ) (hMh : 0 < Mh) (hm1 : 0 < m1) (hm2 : 0 < m2) (hq : 0 < q)
    (hne : Mh * (m2 - q * m1) ≠ 0) (hne1 : fq ≠ 0) (hne2 : (q - 1) * (m2 - q * m1) ≠ 0)
    (efq : fq = m1 * m2 * (q - 1) / (Mh * (m2 - q * m1))) :
    deriv (fun q ↦ m1 * m2 * (q - 1) / (Mh * (m2 - q * m1))) q / fq = (m2 - m1) / ((q - 1) * (m2 - q * m1)) := by
  subst efq
  have hder : HasDerivAt (fun q ↦ m1 * m2 * (q - 1) / (Mh * (m2 - q * m1))) _ q :=
    (((hasDerivAt_id' _).sub_const 1).const_mul (m1 * m2)).fun_div ((((hasDerivAt_id' _).mul_const m1).const_sub m2).const_mul Mh) hne
  rw [hder.deriv]
  field_simp
  ring

/-- For the antisymmetric stretch of the bridge, the impurity slope SX divided by twice the host slope SH equals the squared sine of half the bridge angle. -/
theorem sin_sq_half_bridge_angle_from_isotope_slopes (mi Mh kb m1 m2 M1 M2 al SH SX : ℝ) (hmi : 0 < mi) (hMh : 0 < Mh) (hkb : 0 < kb)
    (hm1 : 0 < m1) (hm2 : 0 < m2) (hM1 : 0 < M1) (hM2 : 0 < M2) (hal : 0 < al)
    (hne : 1 / M1 - 1 / M2 ≠ 0) (hne1 : 1 / m1 - 1 / m2 ≠ 0) (hne2 : 2 * SH ≠ 0)
    (eSH : SH = (kb * (1 / M1 + 2 * (sin al) ^ 2 / mi) - kb * (1 / M2 + 2 * (sin al) ^ 2 / mi)) / (1 / M1 - 1 / M2))
    (eSX : SX = (kb * (1 / Mh + 2 * (sin al) ^ 2 / m1) - kb * (1 / Mh + 2 * (sin al) ^ 2 / m2)) / (1 / m1 - 1 / m2)) :
    SX / (2 * SH) = (sin al) ^ 2 := by
  subst eSX eSH
  grind

/-- The squared angular frequency of the antisymmetric stretch of the bridge equals the impurity slope SX divided by the impurity mass plus the host slope SH divided by the host atom mass. -/
theorem squared_angular_frequency_from_isotope_slopes (mi Mh kb m1 m2 M1 M2 al SH SX w3 : ℝ) (hmi : 0 < mi) (hMh : 0 < Mh) (hkb : 0 < kb)
    (hm1 : 0 < m1) (hm2 : 0 < m2) (hM1 : 0 < M1) (hM2 : 0 < M2) (hal : 0 < al)
    (hne : 1 / M1 - 1 / M2 ≠ 0) (hne1 : 1 / m1 - 1 / m2 ≠ 0)
    (eSH : SH = (kb * (1 / M1 + 2 * (sin al) ^ 2 / mi) - kb * (1 / M2 + 2 * (sin al) ^ 2 / mi)) / (1 / M1 - 1 / M2))
    (eSX : SX = (kb * (1 / Mh + 2 * (sin al) ^ 2 / m1) - kb * (1 / Mh + 2 * (sin al) ^ 2 / m2)) / (1 / m1 - 1 / m2))
    (ew3 : w3 = kb * (1 / Mh + 2 * (sin al) ^ 2 / mi)) :
    SX / mi + SH / Mh = w3 := by
  subst ew3 eSX eSH
  grind

end IsotopeShiftsOfAnImpurityVibration
